import Mathlib

/-!
# Excess holes beyond the depletion edge of an illuminated Schottky contact

Light enters n-type GaAs through a semitransparent Schottky contact and is absorbed with coefficient a. The depletion layer reaches from the metal to depth w, and its edge removes all arriving holes. Beyond the edge, excess holes diffuse with constant diffusion coefficient D and diffusion length L, so their lifetime is L²/D. P is the excitation flux at the depletion edge, and x is the depth below the metal. The steady-state hole density at distance u beyond the edge is a·P·(L²/D)·(exp(−a·u) − exp(−u/L))/(1 − a²L²), with a·L ≠ 1. The scaled hole density is this density divided by the hole lifetime and by the flux just below the metal, which does not depend on w. With P = (flux just below the metal)·exp(−a·w) and u = x − w, it becomes a function of x and w that describes the holes for x > w.
-/

open Real

namespace ExcessHolesBeyondTheDepletionEdge

/-- The expression for the steady-state excess hole density is zero at the depletion edge, u = 0. -/
theorem hole_density_zero_at_depletion_edge (a L P D : ℝ) (ha : 0 < a) (hL : 0 < L) (hP : 0 < P) (hD : 0 < D)
    (hne : 1 - a ^ 2 * L ^ 2 ≠ 0) :
    a * P * (L ^ 2 / D) / (1 - a ^ 2 * L ^ 2) * (exp ((-a) * 0) - exp ((-0) / L)) = 0 := by
  ring

/-- At fixed depth x, the derivative of the scaled hole density with respect to the depletion width w is −a·exp(−a·w − (x − w)/L)/(L·(1 + a·L)). -/
theorem deriv_scaled_hole_density_wrt_depletion_width (x w a L : ℝ) (hx : 0 < x) (hw : 0 < w) (ha : 0 < a) (hL : 0 < L)
    (hne : 1 - a ^ 2 * L ^ 2 ≠ 0) :
    deriv (fun w ↦ a * (exp ((-a) * x) - exp ((-a) * w - (x - w) / L)) / (1 - a ^ 2 * L ^ 2)) w = (-a) * exp ((-a) * w - (x - w) / L) / (L * (1 + a * L)) := by
  have hder : HasDerivAt (fun w ↦ a * (exp ((-a) * x) - exp ((-a) * w - (x - w) / L)) / (1 - a ^ 2 * L ^ 2)) _ w :=
    (((((hasDerivAt_id' _).const_mul (-a)).fun_sub (((hasDerivAt_id' _).const_sub x).div_const L)).exp.const_sub (exp ((-a) * x))).const_mul a).div_const (1 - a ^ 2 * L ^ 2)
  rw [hder.deriv]
  field_simp
  ring

end ExcessHolesBeyondTheDepletionEdge
